import Mathlib

/-!
# Surface uptake with slow desorption during a constant-pressure TiCl₄ pulse

A flat surface at fixed temperature T takes up TiCl₄ from an ideal gas at the same temperature and prescribed partial pressure p. Uptake is first order in the unreacted fraction u, with u = 1 at t = 0. Each desorbing molecule restores one unreacted site, so du/dt = −g u + q(1 − u).

Here t is the time since the pulse began, q is the desorption rate constant, and g = β₀p/[Nₛ√(2πmkT)] is the uptake rate constant. β₀ is the reaction probability per impact on unreacted surface, Nₛ the saturation number of molecules per area, m the molecular mass and k Boltzmann's constant. The pressure is constant during the pulse, so g is constant and gt is the dimensionless exposure. The symbol uc denotes the unreacted fraction at time t for this pulse, [q + g exp(−(g + q)t)]/(g + q).
-/

open Real

namespace SurfaceUptakeWithSlowDesorptionDuring

/-- For positive g, q and t, the unreacted fraction uc = [q + g exp(−(g + q)t)]/(g + q) has time derivative −g·uc + q(1 − uc), so it satisfies the rate equation for uptake with desorption. -/
theorem constant_pressure_fraction_satisfies_rate_equation (g q t uc : ℝ) (hg : 0 < g) (hq : 0 < q) (ht : 0 < t)
    (euc : uc = (q + g * exp ((-(g + q)) * t)) / (g + q)) :
    deriv (fun t ↦ (q + g * exp ((-(g + q)) * t)) / (g + q)) t = (-g) * uc + q * (1 - uc) := by
  subst euc
  have hder : HasDerivAt (fun t ↦ (q + g * exp ((-(g + q)) * t)) / (g + q)) _ t :=
    ((((hasDerivAt_id' _).const_mul (-(g + q))).exp.const_mul g).const_add q).div_const (g + q)
  rw [hder.deriv]
  field_simp
  ring

/-- For positive g and t, the derivative of the constant-pressure unreacted fraction with respect to the desorption rate constant q, at q = 0, is t[(1 − ε)/L − ε]. Here L = gt is the exposure and ε = exp(−gt) is the unreacted fraction without desorption. -/
theorem constant_pressure_first_order_desorption_coefficient (g t : ℝ) (hg : 0 < g) (ht : 0 < t) (hne : g + 0 ≠ 0) :
    deriv (fun q ↦ (q + g * exp ((-(g + q)) * t)) / (g + q)) 0 = t * ((1 - exp ((-g) * t)) / (g * t) - exp ((-g) * t)) := by
  have hder : HasDerivAt (fun q ↦ (q + g * exp ((-(g + q)) * t)) / (g + q)) _ 0 :=
    ((hasDerivAt_id' _).fun_add ((((hasDerivAt_id' _).const_add g).fun_neg.mul_const t).exp.const_mul g)).fun_div ((hasDerivAt_id' _).const_add g) (by positivity)
  rw [hder.deriv]
  field_simp
  ring

end SurfaceUptakeWithSlowDesorptionDuring
